import Mathlib

/-!
# Fall of a sphere through a dilute gas: two-stream drag, trajectory and Maxwell drag

A sphere of radius a falls from rest through a dilute gas (number density n, molecular mass m, mean free path ≫ a); v is its downward velocity, gs the gravitational acceleration, t the time. A molecular stream of density n_b and relative velocity w exerts the force πa²n_b·m(|w|+sg)w, where sg is 2/3 times the diffusely scattered fraction times the mean normal re-emission speed. Two streams, each of density n/2, moving up and down at speed u>v, give linear drag with velocity relaxation time tau0; vsol and zsol are the resulting velocity and distance fallen. In a Maxwell gas the drag is πa²nm(G+sg·v) averaged over molecular speeds q. Here G is one third of the v-derivative of the direction average of |w|³, which is [(q+v)⁵−|q−v|⁵]/(10qv). Gin and Gout denote G for v<q and v>q respectively, and y=q/v.
-/

open Real

namespace FallOfASphereThroughA

/-- The forces of the two streams, in units of πa²nm, add up to −(2u + sg)·v. The terms in v² cancel. -/
theorem two_stream_force_linear_in_velocity (v u sg : ℝ) (hv : 0 < v) (hu : 0 < u) (hsg : 0 < sg) :
    ((u - v + sg) * (u - v) - (u + v + sg) * (u + v)) / 2 = (-(2 * u + sg)) * v := by
  ring

/-- The time derivative of the distance fallen, gs·tau0²·(t/tau0 − 1 + exp(−t/tau0)), is the velocity vsol = gs·tau0·(1 − exp(−t/tau0)). -/
theorem deriv_fall_distance_eq_velocity (t tau0 gs vsol : ℝ) (ht : 0 < t) (htau0 : 0 < tau0) (hgs : 0 < gs)
    (evsol : vsol = gs * tau0 * (1 - exp ((-t) / tau0))) :
    deriv (fun t ↦ gs * tau0 ^ 2 * (t / tau0 - 1 + exp ((-t) / tau0))) t = vsol := by
  subst evsol
  have hder : HasDerivAt (fun t ↦ gs * tau0 ^ 2 * (t / tau0 - 1 + exp ((-t) / tau0))) _ t :=
    ((((hasDerivAt_id' _).div_const tau0).sub_const 1).fun_add ((hasDerivAt_id' _).fun_neg.div_const tau0).exp).const_mul (gs * tau0 ^ 2)
  rw [hder.deriv]
  field_simp
  ring

/-- The velocity vsol satisfies the equation of motion under gravity and linear drag: its time derivative is gs − vsol/tau0. -/
theorem velocity_solves_linear_drag_equation (t tau0 gs vsol : ℝ) (ht : 0 < t) (htau0 : 0 < tau0) (hgs : 0 < gs)
    (evsol : vsol = gs * tau0 * (1 - exp ((-t) / tau0))) :
    deriv (fun t ↦ gs * tau0 * (1 - exp ((-t) / tau0))) t = gs - vsol / tau0 := by
  subst evsol
  have hder : HasDerivAt (fun t ↦ gs * tau0 * (1 - exp ((-t) / tau0))) _ t :=
    (((hasDerivAt_id' _).fun_neg.div_const tau0).exp.const_sub 1).const_mul (gs * tau0)
  rw [hder.deriv]
  field_simp
  ring

/-- One third of the v-derivative of [(q+v)⁵ − (q−v)⁵]/(10qv), the form the direction average of |w|³ takes for v < q, equals Gin = 4qv/3 + 4v³/(15q). -/
theorem drag_function_for_molecules_faster_than_sphere (q v Gin : ℝ) (hq : 0 < q) (hv : 0 < v)
    (eGin : Gin = 4 * q * v / 3 + 4 * v ^ 3 / (15 * q)) :
    deriv (fun v ↦ ((q + v) ^ 5 - (q - v) ^ 5) / (10 * q * v)) v / 3 = Gin := by
  subst eGin
  have hder : HasDerivAt (fun v ↦ ((q + v) ^ 5 - (q - v) ^ 5) / (10 * q * v)) _ v :=
    ((((hasDerivAt_id' _).const_add q).fun_pow 5).fun_sub (((hasDerivAt_id' _).const_sub q).fun_pow 5)).fun_div ((hasDerivAt_id' _).const_mul (10 * q)) (by positivity)
  rw [hder.deriv]
  field_simp
  ring

/-- One third of the v-derivative of [(q+v)⁵ − (v−q)⁵]/(10qv), the form the direction average of |w|³ takes for v > q, equals Gout = 4qv/3 + 4v³/(15q) − (v−q)⁴(4v+q)/(15qv²). -/
theorem drag_function_for_molecules_slower_than_sphere (q v Gout : ℝ) (hq : 0 < q) (hv : 0 < v)
    (eGout : Gout = 4 * q * v / 3 + 4 * v ^ 3 / (15 * q) - (v - q) ^ 4 * (4 * v + q) / (15 * q * v ^ 2)) :
    deriv (fun v ↦ ((q + v) ^ 5 - (v - q) ^ 5) / (10 * q * v)) v / 3 = Gout := by
  subst eGout
  have hder : HasDerivAt (fun v ↦ ((q + v) ^ 5 - (v - q) ^ 5) / (10 * q * v)) _ v :=
    ((((hasDerivAt_id' _).const_add q).fun_pow 5).fun_sub (((hasDerivAt_id' _).sub_const q).fun_pow 5)).fun_div ((hasDerivAt_id' _).const_mul (10 * q)) (by positivity)
  rw [hder.deriv]
  field_simp
  ring

/-- At the molecular speed q = y·v, the expression for Gin minus the expression for Gout equals v³/(15q) times the factor (1−y)⁴(4+y). -/
theorem drag_branch_difference_in_speed_ratio (v y : ℝ) (hv : 0 < v) (hy : 0 < y) :
    4 * (y * v) * v / 3 + 4 * v ^ 3 / (15 * (y * v)) - (4 * (y * v) * v / 3 + 4 * v ^ 3 / (15 * (y * v)) - (v - y * v) ^ 4 * (4 * v + y * v) / (15 * (y * v) * v ^ 2)) = v ^ 3 / (15 * y * v) * (1 - y) ^ 4 * (4 + y) := by
  field_simp
  ring

/-- The factor (1−y)⁴(4+y) has the derivative −5(1−y)³(3+y) with respect to the speed ratio y. -/
theorem deriv_drag_branch_difference_factor (y : ℝ) (hy : 0 < y) :
    deriv (fun y ↦ (1 - y) ^ 4 * (4 + y)) y = (-5) * (1 - y) ^ 3 * (3 + y) := by
  have hder : HasDerivAt (fun y ↦ (1 - y) ^ 4 * (4 + y)) _ y :=
    (((hasDerivAt_id' _).const_sub 1).fun_pow 4).fun_mul ((hasDerivAt_id' _).const_add 4)
  rw [hder.deriv]
  ring

/-- In the fall with linear drag, the velocity at time t equals the free-fall velocity gs·t minus the distance fallen divided by the relaxation time. -/
theorem velocity_eq_free_fall_velocity_sub_distance_div_relaxation_time (t tau0 gs vsol zsol : ℝ) (ht : 0 < t) (htau0 : 0 < tau0) (hgs : 0 < gs)
    (evsol : vsol = gs * tau0 * (1 - exp ((-t) / tau0)))
    (ezsol : zsol = gs * tau0 ^ 2 * (t / tau0 - 1 + exp ((-t) / tau0))) :
    vsol = gs * t - zsol / tau0 := by
  subst ezsol evsol
  field_simp
  ring

end FallOfASphereThroughA
